import Mathlib

/-!
# Algebraic steps in McClelland's bounds for Hückel π systems and even polyenes

In Hückel theory, a skeleton has n atoms, m bonds and adjacency matrix A. McClelland's lower and upper bounds on the sum of A's eigenvalue moduli are L and U, where L² = 2m + n(n−1)|det A|^(2/n) and U² = 2mn.

For four atoms, y1,…,y4 are the moduli, assumed positive, Sy is their sum, and Ty is the sum of their squares, equal to 2m. Py is (z+y1)(z+y2)(z+y3)(z+y4), with z a positive variable. The numbers q1,…,q4 are the averages of products of one to four moduli with distinct indices.

For butadiene, the four-atom chain, Py is taken as given and called P4; bq1,…,bq4 are its values of q1,…,q4.

An even polyene is an open chain of nn atoms, with m = nn−1 and |det A| = 1 as premises. The theorems treat nn as a positive real number.
-/

open Real

namespace AlgebraicStepsInMcclellandSBounds

/-- For four eigenvalue moduli, the squared differences of the six pairs add up to 4·Ty − Sy². This is the square of the upper bound, U² = 4·Ty, minus the squared sum of the moduli. -/
theorem four_moduli_sum_of_squared_differences (y1 y2 y3 y4 Sy Ty : ℝ) (hy1 : 0 < y1) (hy2 : 0 < y2) (hy3 : 0 < y3) (hy4 : 0 < y4)
    (eSy : Sy = y1 + y2 + y3 + y4) (eTy : Ty = y1 ^ 2 + y2 ^ 2 + y3 ^ 2 + y4 ^ 2) :
    (y1 - y2) ^ 2 + (y1 - y3) ^ 2 + (y1 - y4) ^ 2 + (y2 - y3) ^ 2 + (y2 - y4) ^ 2 + (y3 - y4) ^ 2 = 4 * Ty - Sy ^ 2 := by
  subst eTy eSy
  ring

/-- The quartic Py with roots −y1, …, −y4 has leading coefficient 1, followed by the averaged products q1, q2, q3, q4 times the binomial coefficients 4, 6, 4, 1. -/
theorem four_moduli_polynomial_coefficients_are_averaged_products (y1 y2 y3 y4 z Py Sy q1 q2 q3 q4 : ℝ) (hy1 : 0 < y1) (hy2 : 0 < y2) (hy3 : 0 < y3)
    (hy4 : 0 < y4) (hz : 0 < z) (ePy : Py = (z + y1) * (z + y2) * (z + y3) * (z + y4))
    (eSy : Sy = y1 + y2 + y3 + y4) (eq1 : q1 = Sy / 4)
    (eq2 : q2 = (y1 * y2 + y1 * y3 + y1 * y4 + y2 * y3 + y2 * y4 + y3 * y4) / 6)
    (eq3 : q3 = (y1 * y2 * y3 + y1 * y2 * y4 + y1 * y3 * y4 + y2 * y3 * y4) / 4)
    (eq4 : q4 = y1 * y2 * y3 * y4) :
    Py = z ^ 4 + 4 * q1 * z ^ 3 + 6 * q2 * z ^ 2 + 4 * q3 * z + q4 := by
  subst eq4 eq3 eq2 eq1 eSy ePy
  ring

/-- The squared sum of four eigenvalue moduli equals the sum of their squares plus n(n−1) = 4·3 times their mean pair product q2. -/
theorem four_moduli_squared_sum_from_mean_pair_product (y1 y2 y3 y4 Sy Ty q2 : ℝ) (hy1 : 0 < y1) (hy2 : 0 < y2) (hy3 : 0 < y3) (hy4 : 0 < y4)
    (eSy : Sy = y1 + y2 + y3 + y4) (eTy : Ty = y1 ^ 2 + y2 ^ 2 + y3 ^ 2 + y4 ^ 2)
    (eq2 : q2 = (y1 * y2 + y1 * y3 + y1 * y4 + y2 * y3 + y2 * y4 + y3 * y4) / 6) :
    Sy ^ 2 = Ty + 4 * 3 * q2 := by
  subst eq2 eTy eSy
  ring

/-- For an even polyene of nn atoms, the squared lower bound L² = 2(nn − 1) + nn(nn − 1) factors as (nn − 1)(nn + 2). -/
theorem even_polyene_squared_lower_bound_factorization (nn : ℝ) (hnn : 0 < nn) :
    2 * (nn - 1) + nn * (nn - 1) = (nn - 1) * (nn + 2) := by
  ring

/-- The butadiene polynomial P4 = (z² + √5·z + 1)² expands with the coefficients bq1 = √5/2, bq2 = 7/6, bq3 = √5/2 and bq4 = 1, once the binomial factors 4, 6, 4, 1 are taken out. -/
theorem butadiene_polynomial_coefficients (z P4 bq1 bq2 bq3 bq4 : ℝ) (hz : 0 < z) (eP4 : P4 = (z ^ 2 + √5 * z + 1) ^ 2)
    (ebq1 : bq1 = √5 / 2) (ebq2 : bq2 = 7 / 6) (ebq3 : bq3 = √5 / 2) (ebq4 : bq4 = 1) :
    P4 = z ^ 4 + 4 * bq1 * z ^ 3 + 6 * bq2 * z ^ 2 + 4 * bq3 * z + bq4 := by
  subst ebq4 ebq3 ebq2 ebq1 eP4
  grind

/-- For an even polyene, the squared lower bound L² = (nn − 1)(nn + 2) minus the square of the number of atoms equals nn − 2. -/
theorem even_polyene_squared_lower_bound_minus_squared_atom_count (nn : ℝ) (hnn : 0 < nn) :
    (nn - 1) * (nn + 2) - nn ^ 2 = nn - 2 := by
  ring

end AlgebraicStepsInMcclellandSBounds
